import Mathlib

/-!
# Critical exponents of the spherical model with a power-law band

The spherical ferromagnet in dimension d (dd) is modelled by one uniform mode and a band of energies ε = q^s, 0 < q ≤ 1, with q the scaled wave number and s (ss) the dispersion exponent; s = 2 represents finite-range couplings. A multiplier r enforces the spherical constraint. For d = 3, s = 2, the band average of 1/(ε + r) is 3[1 − w(κ)], where κ = √r (kap) and w(κ) = κ arctan(1/κ); the derivative dw/dκ enters the heat capacity.

For s < d < 2s, the equation of state near the critical point gives the susceptibility exponent γ = 1/(d/s − 1), the critical-isotherm exponent δ = 1 + 2γ, the heat-capacity exponent α = 1 − γ and the correlation-length exponent ν = γ/s. These relations are taken as premises; the theorems on exponents are algebraic identities for positive d and s.
-/

open Real

namespace CriticalExponentsOfTheSphericalModel

/-- For κ > 0, the derivative of w(κ) = κ arctan(1/κ) with respect to κ is arctan(1/κ) − κ/(1 + κ²). -/
theorem deriv_kappa_mul_arctan_inv (kap : ℝ) (hkap : 0 < kap) :
    deriv (fun kap ↦ kap * arctan (1 / kap)) kap = arctan (1 / kap) - kap / (1 + kap ^ 2) := by
  have hder : HasDerivAt (fun kap ↦ kap * arctan (1 / kap)) _ kap :=
    (hasDerivAt_id' _).fun_mul ((hasDerivAt_const _ 1).fun_div (hasDerivAt_id' _) (by positivity)).arctan
  rw [hder.deriv]
  field_simp
  ring

/-- For d ≠ s, the expression 1/(d/s − 1) for the susceptibility exponent γ equals s/(d − s). -/
theorem susceptibility_exponent_in_d_and_s (dd ss : ℝ) (hdd : 0 < dd) (hss : 0 < ss) (hne : dd / ss - 1 ≠ 0) (hne1 : dd - ss ≠ 0) :
    1 / (dd / ss - 1) = ss / (dd - ss) := by
  field_simp

/-- For d ≠ s and γ = 1/(d/s − 1), the expression 1 + 2γ for the critical-isotherm exponent δ equals (d + s)/(d − s). -/
theorem critical_isotherm_exponent_in_d_and_s (dd ss : ℝ) (hdd : 0 < dd) (hss : 0 < ss) (hne : dd / ss - 1 ≠ 0) (hne1 : dd - ss ≠ 0) :
    1 + 2 / (dd / ss - 1) = (dd + ss) / (dd - ss) := by
  field_simp
  ring

/-- For d ≠ s and γ = 1/(d/s − 1), the expression 1 − γ for the heat-capacity exponent α equals (d − 2s)/(d − s). -/
theorem heat_capacity_exponent_in_d_and_s (dd ss : ℝ) (hdd : 0 < dd) (hss : 0 < ss) (hne : dd / ss - 1 ≠ 0) (hne1 : dd - ss ≠ 0) :
    1 - 1 / (dd / ss - 1) = (dd - 2 * ss) / (dd - ss) := by
  field_simp
  ring

/-- For d ≠ s and γ = 1/(d/s − 1), the expression γ/s for the correlation-length exponent ν equals 1/(d − s). -/
theorem correlation_length_exponent_in_d_and_s (dd ss : ℝ) (hdd : 0 < dd) (hss : 0 < ss) (hne : dd / ss - 1 ≠ 0) (hne1 : dd - ss ≠ 0) :
    1 / (dd / ss - 1) / ss = 1 / (dd - ss) := by
  field_simp

/-- For s = 2 and d ≠ 2, the expression 1 − 1/(d/2 − 1) for the heat-capacity exponent α equals (d − 4)/(d − 2). -/
theorem heat_capacity_exponent_finite_range (dd : ℝ) (hdd : 0 < dd) (hne : dd / 2 - 1 ≠ 0) (hne1 : dd - 2 ≠ 0) :
    1 - 1 / (dd / 2 - 1) = (dd - 4) / (dd - 2) := by
  field_simp
  ring

/-- For s = 2 and d ≠ 2, the expression 1 + 2/(d/2 − 1) for the critical-isotherm exponent δ equals (d + 2)/(d − 2). -/
theorem critical_isotherm_exponent_finite_range (dd : ℝ) (hdd : 0 < dd) (hne : dd / 2 - 1 ≠ 0) (hne1 : dd - 2 ≠ 0) :
    1 + 2 / (dd / 2 - 1) = (dd + 2) / (dd - 2) := by
  field_simp
  ring

/-- For d ≠ s, the expressions ν = 1/(d − s) and α = (d − 2s)/(d − s) satisfy the hyperscaling relation dν = 2 − α. -/
theorem exponent_expressions_satisfy_hyperscaling (dd ss : ℝ) (hdd : 0 < dd) (hss : 0 < ss) (hne : dd - ss ≠ 0) :
    dd / (dd - ss) = 2 - (dd - 2 * ss) / (dd - ss) := by
  field_simp
  ring

end CriticalExponentsOfTheSphericalModel
